import Mathlib

/-!
# Driving force and growth rate of an InP nanowire

A gold droplet feeds the axial growth of a cylindrical InP wire of length x and constant radius r, while its own volume, shape and composition stay fixed. The solid volume per In–P pair is w, the sidewall free energy per area is g, and d is the chemical potential of a pair in the supply minus that in bulk InP. A length x contains πr²x/w pairs and contributes −dπr²x/w + 2πrxg to the free energy. The driving force per pair is Δμ = d − 2wg/r. For Δμ > 0 the axial growth rate is taken as q(Δμ/t)², with rate prefactor q and thermal energy t (Boltzmann's constant times temperature). The number k is a positive, dimensionless scale factor.
-/

open Real

namespace DrivingForceAndGrowthRateOf

/-- The free energy released per In–P pair added as the wire lengthens at constant radius is the supply term d minus the sidewall cost 2wg/r. -/
theorem driving_force_eq_supply_sub_sidewall_cost (x r w g d : ℝ) (hx : 0 < x) (hr : 0 < r) (hw : 0 < w) (hg : 0 < g) (hd : 0 < d)
    (hne : deriv (fun x ↦ π * r ^ 2 * x / w) x ≠ 0) :
    (-deriv (fun x ↦ (-d) * π * r ^ 2 * x / w + 2 * π * r * x * g) x) / deriv (fun x ↦ π * r ^ 2 * x / w) x = d - 2 * w * g / r := by
  have hder1 : HasDerivAt (fun x ↦ (-d) * π * r ^ 2 * x / w + 2 * π * r * x * g) _ x :=
    (((hasDerivAt_id' _).const_mul ((-d) * π * r ^ 2)).div_const w).fun_add (((hasDerivAt_id' _).const_mul (2 * π * r)).mul_const g)
  have hder2 : HasDerivAt (fun x ↦ π * r ^ 2 * x / w) _ x :=
    ((hasDerivAt_id' _).const_mul (π * r ^ 2)).div_const w
  rw [hder1.deriv, hder2.deriv]
  field_simp
  ring

/-- The quadratic growth-rate expression keeps its value when the prefactor q is multiplied by k² and both the chemical potential difference d and the sidewall energy g are divided by k. -/
theorem growth_rate_expression_invariant_under_rescaling (r w g d q t k : ℝ) (hr : 0 < r) (hw : 0 < w) (hg : 0 < g) (hd : 0 < d) (hq : 0 < q)
    (ht : 0 < t) (hk : 0 < k) :
    q * k ^ 2 * ((d / k - 2 * w * (g / k) / r) / t) ^ 2 = q * ((d - 2 * w * g / r) / t) ^ 2 := by
  field_simp

end DrivingForceAndGrowthRateOf
